import Mathlib

/-!
# Roughness spectrum of a line edge during etching

The small displacement u(y,t) of a long edge from a straight line moving at the mean etch rate obeys ∂u/∂t = nu·∂²u/∂y² + η. The noise η has zero mean, is independent of the initial edge, and has correlation Gam·δ(y−y′)·δ(t−t′). The relaxation coefficient nu and noise strength Gam are constant, and t is the etch time. P is the two-sided power spectrum at wavenumber k, with ⟨u²⟩ = ∫P dk/2π. Pi0 is its initial value, and Pt its value at time t, taken as Pt = Pi0·exp(−2·nu·k²·t) + P∞·(1 − exp(−2·nu·k²·t)), where P∞ = Gam/(2·nu·k²) is the stationary spectrum. An initial edge with correlation sig²·exp(−|y|/xi), where sig is the rms roughness and xi the correlation length, has spectrum 2·sig²·xi/(1 + k²·xi²). The quantities k, nu, Gam, t, Pi0, sig and xi are positive.
-/

open Real

namespace RoughnessSpectrumOfALineEdge

/-- The spectrum Pt, as a function of etch time t, satisfies the mode equation dPt/dt = −2·nu·k²·Pt + Gam. -/
theorem spectrum_satisfies_mode_equation (k nu Gam t Pi0 Pt : ℝ) (hk : 0 < k) (hnu : 0 < nu) (hGam : 0 < Gam) (ht : 0 < t)
    (hPi0 : 0 < Pi0)
    (ePt : Pt = Pi0 * exp ((-2) * nu * k ^ 2 * t) + Gam * (1 - exp ((-2) * nu * k ^ 2 * t)) / (2 * nu * k ^ 2)) :
    deriv (fun t ↦ Pi0 * exp ((-2) * nu * k ^ 2 * t) + Gam * (1 - exp ((-2) * nu * k ^ 2 * t)) / (2 * nu * k ^ 2)) t = (-2) * nu * k ^ 2 * Pt + Gam := by
  subst ePt
  have hder : HasDerivAt (fun t ↦ Pi0 * exp ((-2) * nu * k ^ 2 * t) + Gam * (1 - exp ((-2) * nu * k ^ 2 * t)) / (2 * nu * k ^ 2)) _ t :=
    (((hasDerivAt_id' _).const_mul ((-2) * nu * k ^ 2)).exp.const_mul Pi0).fun_add (((((hasDerivAt_id' _).const_mul ((-2) * nu * k ^ 2)).exp.const_sub 1).const_mul Gam).div_const (2 * nu * k ^ 2))
  rw [hder.deriv]
  field_simp
  ring

/-- The change Pt − Pi0 of the spectrum after etch time t equals the factor 1 − exp(−2·nu·k²·t) times the difference P∞ − Pi0 between the stationary and initial spectra. -/
theorem spectrum_change_eq_relaxation_factor_mul_initial_gap (k nu Gam t Pi0 Pt : ℝ) (hk : 0 < k) (hnu : 0 < nu) (hGam : 0 < Gam) (ht : 0 < t)
    (hPi0 : 0 < Pi0)
    (ePt : Pt = Pi0 * exp ((-2) * nu * k ^ 2 * t) + Gam * (1 - exp ((-2) * nu * k ^ 2 * t)) / (2 * nu * k ^ 2)) :
    Pt - Pi0 = (1 - exp ((-2) * nu * k ^ 2 * t)) * (Gam / (2 * nu * k ^ 2) - Pi0) := by
  subst ePt
  ring

/-- The stationary spectrum divided by the spectrum of an exponentially correlated initial edge equals (xi/L)·(1 + 1/(k²·xi²)), where L = 4·nu·sig²/Gam. -/
theorem stationary_to_initial_spectrum_ratio_for_exponential_correlation (k nu Gam sig xi : ℝ) (hk : 0 < k) (hnu : 0 < nu) (hGam : 0 < Gam) (hsig : 0 < sig)
    (hxi : 0 < xi) :
    Gam / (2 * nu * k ^ 2) / (2 * sig ^ 2 * xi / (1 + k ^ 2 * xi ^ 2)) = xi * Gam / (4 * nu * sig ^ 2) * (1 + 1 / (k ^ 2 * xi ^ 2)) := by
  field_simp
  ring

end RoughnessSpectrumOfALineEdge
